import Mathlib

/-!
# Read time of an SRAM bitline pair with a regenerative latch

A memory cell draws a constant current from one of two equally precharged bitlines. At a chosen bitline difference, the swing x, a linear latch is isolated from them and fired, with its starting difference equal to x.

The latch consists of two cross-coupled inverters, each with transconductance g1, output conductance g0 and load capacitance cl. The node voltages deviate by y1 and y2 from the trip point of the matched latch. The mismatch voltage ee acts half at each input, as +ee/2 on y2 and −ee/2 on y1.

For the read time, sl is the read current divided by the capacitance of one bitline, ta = cl/(g1 − g0) the regeneration constant, and Vo = g1·ee/(g1 − g0) the latch offset. Vfs is the final latch difference counted from Vo. The total time runs from the start of the read current until Vfs is reached; log is the natural logarithm.
-/

open Real

namespace ReadTimeOfAnSramBitline

/-- The rate of change of y1 minus that of y2, as given by the node equations, equals the latch difference y1 − y2 less the offset g1·ee/(g1 − g0), multiplied by (g1 − g0)/cl. -/
theorem latch_difference_rate_eq_offset_form (g1 g0 cl ee y1 y2 : ℝ) (hg1 : 0 < g1) (hg0 : 0 < g0) (hcl : 0 < cl) (hee : 0 < ee)
    (hy1 : 0 < y1) (hy2 : 0 < y2) (hne : g1 - g0 ≠ 0) :
    ((-g1) * (y2 + ee / 2) - g0 * y1) / cl - ((-g1) * (y1 - ee / 2) - g0 * y2) / cl = (y1 - y2 - g1 * ee / (g1 - g0)) * (g1 - g0) / cl := by
  field_simp
  ring

/-- The currents charging the two latch nodes add up to −(g1 + g0)·(y1 + y2), in which the mismatch voltage no longer appears. -/
theorem sum_of_node_currents_independent_of_mismatch (g1 g0 ee y1 y2 : ℝ) (hg1 : 0 < g1) (hg0 : 0 < g0) (hee : 0 < ee) (hy1 : 0 < y1)
    (hy2 : 0 < y2) :
    (-g1) * (y2 + ee / 2) - g0 * y1 + ((-g1) * (y1 - ee / 2) - g0 * y2) = (-(g1 + g0)) * (y1 + y2) := by
  ring

/-- The derivative of the total time, bitline time x/sl plus latch time ta·log(Vfs/(x − Vo)), with respect to the swing x is (x − Vo − sl·ta)/(sl·(x − Vo)). -/
theorem deriv_total_read_time_wrt_swing (x sl ta Vo Vfs : ℝ) (hx : 0 < x) (hsl : 0 < sl) (hta : 0 < ta) (hVo : 0 < Vo)
    (hVfs : 0 < Vfs) (hne : x - Vo ≠ 0) (hne1 : sl * (x - Vo) ≠ 0) :
    deriv (fun x ↦ x / sl + ta * log (Vfs / (x - Vo))) x = (x - Vo - sl * ta) / (sl * (x - Vo)) := by
  have hder : HasDerivAt (fun x ↦ x / sl + ta * log (Vfs / (x - Vo))) _ x :=
    ((hasDerivAt_id' _).div_const sl).fun_add ((((hasDerivAt_const _ Vfs).fun_div ((hasDerivAt_id' _).sub_const Vo) hne).log (by positivity)).const_mul ta)
  rw [hder.deriv]
  field_simp
  ring

/-- At the swing Vo + sl·ta, the total time equals Vo/sl + ta·(1 + log(Vfs/(sl·ta))). -/
theorem total_read_time_at_swing_offset_add_slope_mul_tau (sl ta Vo Vfs : ℝ) (hsl : 0 < sl) (hta : 0 < ta) (hVo : 0 < Vo) (hVfs : 0 < Vfs)
    (hne : Vo + sl * ta - Vo ≠ 0) :
    (Vo + sl * ta) / sl + ta * log (Vfs / (Vo + sl * ta - Vo)) = Vo / sl + ta * (1 + log (Vfs / (sl * ta))) := by
  field_simp
  ring

end ReadTimeOfAnSramBitline
